import Mathlib

/-!
# Algebraic steps toward the asymptotic kernel and C₆ coefficient of the van der Waals density functional

The functionals vdW-DF and vdW-DF2 define nonlocal correlation to second order in a plasmon-pole response (atomic units). This response contains the factor gwx = Re 1/((w+iu)(x−iu)), with mode frequencies w, x and imaginary frequency iu. Integrating a product of two such factors over u ≥ 0 gives πT, where T(w,x,y,z) = [1/(w+y)+1/(w+z)+1/(x+y)+1/(x+z)]/(2(w+x)(y+z)).

Two points lie a distance Rr apart; k is a wave number. Their local wave numbers q₀, q₀′ are q, qp, and their mode frequencies at zero wave number are om0 = 9q²/(8π), om0p = 9qp²/(8π). F00 is T(om0,om0,om0p,om0p). It is taken as given that, at large Rr, the correlation kernel is asymptotically −12/(π²Rr⁶) times (π²/4)·F00.

With gam = 4π/9, pair is the coefficient c(q,qp) = 12gam³/(q²qp²(q²+qp²)), whose density-weighted integral over two fragments gives C₆; lam is a positive scale factor.
-/

open Real

namespace AlgebraicStepsTowardTheAsymptoticKernel

/-- For positive u, w and x, the plasmon-pole factor (wx+u²)/((w²+u²)(x²+u²)) equals the sum of w/(w²+u²) and x/(x²+u²), divided by w+x. -/
theorem plasmon_pole_factor_partial_fractions (u w x gwx : ℝ) (hu : 0 < u) (hw : 0 < w) (hx : 0 < x)
    (egwx : gwx = (w * x + u ^ 2) / ((w ^ 2 + u ^ 2) * (x ^ 2 + u ^ 2))) :
    gwx = (w / (w ^ 2 + u ^ 2) + x / (x ^ 2 + u ^ 2)) / (w + x) := by
  subst egwx
  field_simp
  ring

/-- For positive k and Rr, k² times the spherical Bessel function j₂(k·Rr), written in its explicit trigonometric form, equals 3 sin(k·Rr)/(k·Rr³) − k sin(k·Rr)/Rr − 3 cos(k·Rr)/Rr². -/
theorem k_sq_mul_spherical_bessel_two_split (k Rr : ℝ) (hk : 0 < k) (hRr : 0 < Rr) :
    k ^ 2 * ((3 / (k * Rr) ^ 3 - 1 / (k * Rr)) * sin (k * Rr) - 3 * cos (k * Rr) / (k * Rr) ^ 2) = 3 * sin (k * Rr) / (k * Rr ^ 3) - k * sin (k * Rr) / Rr - 3 * cos (k * Rr) / Rr ^ 2 := by
  field_simp

/-- At zero wave numbers, where its arguments are om0, om0, om0p, om0p, the frequency factor T reduces to 1/(2·om0·om0p·(om0+om0p)). -/
theorem frequency_factor_at_zero_wave_numbers (q qp om0p F00 om0 : ℝ) (hq : 0 < q) (hqp : 0 < qp) (eom0p : om0p = 9 * qp ^ 2 / (8 * π))
    (eF00 : F00 = (1 / (9 * q ^ 2 / (8 * π) + om0p) + 1 / (9 * q ^ 2 / (8 * π) + om0p) + 1 / (9 * q ^ 2 / (8 * π) + om0p) + 1 / (9 * q ^ 2 / (8 * π) + om0p)) / (2 * (9 * q ^ 2 / (8 * π) + 9 * q ^ 2 / (8 * π)) * (om0p + om0p)))
    (eom0 : om0 = 9 * q ^ 2 / (8 * π)) :
    F00 = 1 / (2 * om0 * om0p * (om0 + om0p)) := by
  subst eom0 eF00 eom0p
  field_simp
  ring

/-- The expression −12/(π²Rr⁶)·(π²/4)·F00 for the kernel at large separation equals −12(4π/9)³/(d²d′²(d²+d′²)), with the scaled distances d = q·Rr and d′ = qp·Rr. -/
theorem asymptotic_kernel_expression_in_scaled_distances (q qp Rr om0p F00 : ℝ) (hq : 0 < q) (hqp : 0 < qp) (hRr : 0 < Rr)
    (eom0p : om0p = 9 * qp ^ 2 / (8 * π))
    (eF00 : F00 = (1 / (9 * q ^ 2 / (8 * π) + om0p) + 1 / (9 * q ^ 2 / (8 * π) + om0p) + 1 / (9 * q ^ 2 / (8 * π) + om0p) + 1 / (9 * q ^ 2 / (8 * π) + om0p)) / (2 * (9 * q ^ 2 / (8 * π) + 9 * q ^ 2 / (8 * π)) * (om0p + om0p))) :
    (-12) / (π ^ 2 * Rr ^ 6) * π ^ 2 / 4 * F00 = (-12) * (4 * π / 9) ^ 3 / ((q * Rr) ^ 2 * (qp * Rr) ^ 2 * ((q * Rr) ^ 2 + (qp * Rr) ^ 2)) := by
  subst eF00 eom0p
  field_simp
  ring

/-- Multiplying both local wave numbers by a positive factor lam divides the pair coefficient c(q,qp) by lam⁶. -/
theorem pair_coefficient_inverse_sixth_power_scaling (q qp lam gam pair : ℝ) (hq : 0 < q) (hqp : 0 < qp) (hlam : 0 < lam)
    (egam : gam = 4 * π / 9)
    (epair : pair = 12 * gam ^ 3 / (q ^ 2 * qp ^ 2 * (q ^ 2 + qp ^ 2))) :
    12 * (4 * π / 9) ^ 3 / ((lam * q) ^ 2 * (lam * qp) ^ 2 * ((lam * q) ^ 2 + (lam * qp) ^ 2)) = pair / lam ^ 6 := by
  subst epair egam
  field_simp

/-- For two points with the same local wave number q, the pair coefficient is c(q,q) = 6·gam³/q⁶. -/
theorem pair_coefficient_at_equal_wave_numbers (q gam : ℝ) (hq : 0 < q) (egam : gam = 4 * π / 9) :
    12 * (4 * π / 9) ^ 3 / (q ^ 2 * q ^ 2 * (q ^ 2 + q ^ 2)) = 6 * gam ^ 3 / q ^ 6 := by
  subst egam
  ring

end AlgebraicStepsTowardTheAsymptoticKernel
